import Mathlib

/-!
# Fluorocarbon film thickness and the initial etch rate of SiO₂

A flat SiO₂ surface carries a uniform fluorocarbon film of thickness d when an ion beam of constant flux and energy is switched on. The film supplies fluorine to the oxide, and the ions activate the reaction at the interface. The fraction of interface sites supplied with fluorine is sup = 1 − exp(−d/l), where l is the saturation length of the supply. The activation at the interface, relative to that without a film, is exp(−d/L), where L is the decay length of the activation. The initial etch rate is taken as proportional to the product of supply and activation. The relative rate is this product, that is, the rate divided by its value with every site supplied and no attenuation. It is largest at the optimum thickness l·ln(1 + L/l).
-/

open Real

namespace FluorocarbonFilmThicknessAndTheInitial

/-- The derivative of the supplied fraction with respect to film thickness equals the unsupplied fraction divided by the saturation length. -/
theorem deriv_supply_eq_unsupplied_fraction_div_saturation_length (d l sup : ℝ) (hd : 0 < d) (hl : 0 < l) (esup : sup = 1 - exp ((-d) / l)) :
    deriv (fun d ↦ 1 - exp ((-d) / l)) d = (1 - sup) / l := by
  subst esup
  have hder : HasDerivAt (fun d ↦ 1 - exp ((-d) / l)) _ d :=
    ((hasDerivAt_id' _).fun_neg.div_const l).exp.const_sub 1
  rw [hder.deriv]
  ring

/-- The derivative of the relative initial etch rate with respect to film thickness is the activation exp(−d/L) times the bracket (1/l + 1/L)·exp(−d/l) − 1/L. -/
theorem deriv_relative_initial_rate_wrt_thickness (d l L : ℝ) (hd : 0 < d) (hl : 0 < l) (hL : 0 < L) :
    deriv (fun d ↦ (1 - exp ((-d) / l)) * exp ((-d) / L)) d = exp ((-d) / L) * ((1 / l + 1 / L) * exp ((-d) / l) - 1 / L) := by
  have hder : HasDerivAt (fun d ↦ (1 - exp ((-d) / l)) * exp ((-d) / L)) _ d :=
    (((hasDerivAt_id' _).fun_neg.div_const l).exp.const_sub 1).fun_mul ((hasDerivAt_id' _).fun_neg.div_const L).exp
  rw [hder.deriv]
  ring

/-- At fixed saturation length l, the derivative of the optimum thickness l·ln(1 + L/l) with respect to the activation decay length L is l/(l + L). -/
theorem deriv_optimum_thickness_wrt_activation_decay_length (l L : ℝ) (hl : 0 < l) (hL : 0 < L) :
    deriv (fun L ↦ l * log (1 + L / l)) L = l / (l + L) := by
  have hder : HasDerivAt (fun L ↦ l * log (1 + L / l)) _ L :=
    ((((hasDerivAt_id' _).div_const l).const_add 1).log (by positivity)).const_mul l
  rw [hder.deriv]
  field_simp

/-- At fixed activation decay length L, the derivative of the optimum thickness l·ln(1 + L/l) with respect to the saturation length l is ln(1 + L/l) − L/(l + L). -/
theorem deriv_optimum_thickness_wrt_supply_saturation_length (l L : ℝ) (hl : 0 < l) (hL : 0 < L) :
    deriv (fun l ↦ l * log (1 + L / l)) l = log (1 + L / l) - L / (l + L) := by
  have hder : HasDerivAt (fun l ↦ l * log (1 + L / l)) _ l :=
    (hasDerivAt_id' _).fun_mul ((((hasDerivAt_const _ L).fun_div (hasDerivAt_id' _) (by positivity)).const_add 1).log (by positivity))
  rw [hder.deriv]
  field_simp
  ring

end FluorocarbonFilmThicknessAndTheInitial
